import Mathlib

/-!
# Indium adatom density on an oxide stripe between InAs trenches: edge conditions

Indium atoms land at the uniform rate F per area on an oxide stripe of width w between two trenches in which InAs grows. They diffuse with coefficient D and do not desorb. The adatom density n is steady and the loss to nucleation is neglected, so D·n″ + F = 0, with primes denoting derivatives with respect to the position x across the stripe.

If both edges are perfect sinks, the profile is n(x) = F·(w²/4 − x²)/(2D), with x measured from the centre. If one edge reflects instead, the stripe behaves as one half of a stripe of width 2w. With x now measured from the absorbing edge, the profile is F/(2D) times x·(2w − x), and the reflecting edge lies at x = w. The quantities w, F and D are positive.
-/

open Real

namespace IndiumAdatomDensityOnAnOxide

/-- The parabolic adatom density F·(w²/4 − x²)/(2D) is zero at the trench edge x = w/2. -/
theorem density_vanishes_at_absorbing_edge (w F D : ℝ) (hw : 0 < w) (hF : 0 < F) (hD : 0 < D) :
    F * (w ^ 2 / 4 - (w / 2) ^ 2) / (2 * D) = 0 := by
  ring

/-- The shape x·(2w − x) of the density profile on a stripe with one reflecting edge has zero derivative with respect to x at that edge, x = w. -/
theorem profile_has_zero_slope_at_reflecting_edge (w : ℝ) (hw : 0 < w) :
    deriv (fun x ↦ x * (2 * w - x)) w = 0 := by
  have hder : HasDerivAt (fun x ↦ x * (2 * w - x)) _ w :=
    (hasDerivAt_id' _).fun_mul ((hasDerivAt_id' _).const_sub (2 * w))
  rw [hder.deriv]
  ring

end IndiumAdatomDensityOnAnOxide
